import Mathlib

/-!
# Current pulse of a passively quenched avalanche diode

An avalanche diode of constant capacitance ca is in series with an ideal voltage source, a load and a quench resistor r, which has the capacitance cb in parallel. The load impedance is zero unless a load resistance rl is given. The avalanche stops when the diode voltage has dropped by the overvoltage v. At time t after that, the remaining drop is us and the load current, taken as the current through r and cb, is ils. The time constant is taus = r(ca + cb). For a constant avalanche current q/w (charge q, duration w), ur is the voltage drop at time t after its start. At a real Laplace variable s, Ys and Zs are the admittance and impedance of r parallel to cb, and Hs is the ratio of load current to avalanche current. Ss = taus + rl·ca and Ps = rl·r·ca·cb are abbreviations.
-/

open Real

namespace CurrentPulseOfAPassivelyQuenched

/-- For the exponentially decaying voltage drop after the avalanche, the current through the quench resistor and its parallel capacitance equals −ca times the time derivative of the drop. -/
theorem quench_branch_current_eq_diode_capacitance_current (ca cb r v t taus us ils : ℝ) (hca : 0 < ca) (hcb : 0 < cb) (hr : 0 < r) (hv : 0 < v)
    (ht : 0 < t) (etaus : taus = r * (ca + cb)) (eus : us = v * exp ((-t) / taus))
    (eils : ils = us / r + cb * deriv (fun t ↦ v * exp ((-t) / (r * (ca + cb)))) t) :
    ils = (-ca) * deriv (fun t ↦ v * exp ((-t) / (r * (ca + cb)))) t := by
  subst eils eus etaus
  have hder : HasDerivAt (fun t ↦ v * exp ((-t) / (r * (ca + cb)))) _ t :=
    ((hasDerivAt_id' _).fun_neg.div_const (r * (ca + cb))).exp.const_mul v
  rw [hder.deriv]
  field_simp
  ring

/-- For the exponentially decaying voltage drop after the avalanche, the load current is (v·ca/taus)·exp(−t/taus). -/
theorem load_current_tail_eq_exponential (ca cb r v t taus us ils : ℝ) (hca : 0 < ca) (hcb : 0 < cb) (hr : 0 < r) (hv : 0 < v)
    (ht : 0 < t) (etaus : taus = r * (ca + cb)) (eus : us = v * exp ((-t) / taus))
    (eils : ils = us / r + cb * deriv (fun t ↦ v * exp ((-t) / (r * (ca + cb)))) t) :
    ils = v * ca / taus * exp ((-t) / taus) := by
  subst eils eus etaus
  have hder : HasDerivAt (fun t ↦ v * exp ((-t) / (r * (ca + cb)))) _ t :=
    ((hasDerivAt_id' _).fun_neg.div_const (r * (ca + cb))).exp.const_mul v
  rw [hder.deriv]
  field_simp
  ring

/-- The current divider ratio Ys/(s·ca + Ys) equals (1 + s·r·cb)/(1 + s·taus). -/
theorem transfer_function_eq_single_pole_form (ca cb r s Ys Hs taus : ℝ) (hca : 0 < ca) (hcb : 0 < cb) (hr : 0 < r) (hs : 0 < s)
    (eYs : Ys = 1 / r + s * cb) (eHs : Hs = Ys / (s * ca + Ys))
    (etaus : taus = r * (ca + cb)) :
    Hs = (1 + s * r * cb) / (1 + s * taus) := by
  subst etaus eHs eYs
  field_simp
  ring

/-- The ratio of load current to avalanche current is the sum of the constant cb/(ca + cb) and a low-pass term with the weight ca/(ca + cb) and the time constant taus. -/
theorem transfer_function_eq_constant_add_low_pass (ca cb r s Ys Hs taus : ℝ) (hca : 0 < ca) (hcb : 0 < cb) (hr : 0 < r) (hs : 0 < s)
    (eYs : Ys = 1 / r + s * cb) (eHs : Hs = Ys / (s * ca + Ys))
    (etaus : taus = r * (ca + cb)) :
    Hs = cb / (ca + cb) + ca / (ca + cb) / (1 + s * taus) := by
  subst etaus eHs eYs
  field_simp
  ring

/-- The voltage drop (q·r/w)·(1 − exp(−t/taus)) satisfies the circuit equation for a constant avalanche current: the current charging ca + cb and the current through the resistor add up to q/w. -/
theorem voltage_drop_satisfies_constant_avalanche_current_equation (ca cb r t w q taus ur : ℝ) (hca : 0 < ca) (hcb : 0 < cb) (hr : 0 < r) (ht : 0 < t)
    (hw : 0 < w) (hq : 0 < q) (etaus : taus = r * (ca + cb))
    (eur : ur = q * r / w * (1 - exp ((-t) / taus))) :
    (ca + cb) * deriv (fun t ↦ q * r / w * (1 - exp ((-t) / (r * (ca + cb))))) t + ur / r = q / w := by
  subst eur etaus
  have hder : HasDerivAt (fun t ↦ q * r / w * (1 - exp ((-t) / (r * (ca + cb))))) _ t :=
    (((hasDerivAt_id' _).fun_neg.div_const (r * (ca + cb))).exp.const_sub 1).const_mul (q * r / w)
  rw [hder.deriv]
  field_simp
  ring

/-- With a load resistance rl in series with the quench branch, the current divider ratio 1/(1 + s·ca·(Zs + rl)) equals (1 + s·r·cb)/(1 + s·Ss + s²·Ps). -/
theorem transfer_function_with_load_resistance_eq_second_order_form (ca cb r s rl Ps taus Ss Zs : ℝ) (hca : 0 < ca) (hcb : 0 < cb) (hr : 0 < r) (hs : 0 < s)
    (hrl : 0 < rl) (ePs : Ps = rl * r * ca * cb) (etaus : taus = r * (ca + cb))
    (eSs : Ss = taus + rl * ca) (eZs : Zs = r / (1 + s * r * cb)) :
    1 / (1 + s * ca * (Zs + rl)) = (1 + s * r * cb) / (1 + s * Ss + s ^ 2 * Ps) := by
  subst eZs eSs etaus ePs
  field_simp
  ring

end CurrentPulseOfAPassivelyQuenched
